import Mathlib

/-!
# Two-current resistivity with spin mixing

In a uniformly magnetised ferromagnetic film, spin-up and spin-down electrons carry current in parallel. Both populations have the same parabolic band and density, but different relaxation times. Spin flips that keep the wavevector exchange momentum between them. In the steady state, the field E and the current densities j↑ and j↓ obey E = ru·j↑ + rm·(j↑ − j↓) and E = rd·j↓ + rm·(j↓ − j↑).

Here ru and rd are the resistivities of the spin-up and spin-down channels on their own, and rm is the spin-mixing resistivity. With j = j↑ + j↓, rho is the total resistivity E/j, and pol is the current polarisation (j↑ − j↓)/j that solves these equations. For an arbitrary split j↑ = j(1 + p)/2, j↓ = j(1 − p)/2, w is the dissipated power per volume divided by j².
-/

open Real

namespace TwoCurrentResistivityWithSpinMixing

/-- The derivative of the total resistivity with respect to the spin-mixing resistivity, at fixed channel resistivities, is (ru − rd)²/(ru + rd + 4·rm)². -/
theorem deriv_total_resistivity_wrt_mixing (ru rd rm : ℝ) (hru : 0 < ru) (hrd : 0 < rd) (hrm : 0 < rm) :
    deriv (fun rm ↦ (ru * rd + rm * (ru + rd)) / (ru + rd + 4 * rm)) rm = (ru - rd) ^ 2 / (ru + rd + 4 * rm) ^ 2 := by
  have hder : HasDerivAt (fun rm ↦ (ru * rd + rm * (ru + rd)) / (ru + rd + 4 * rm)) _ rm :=
    (((hasDerivAt_id' _).mul_const (ru + rd)).const_add (ru * rd)).fun_div (((hasDerivAt_id' _).const_mul 4).const_add (ru + rd)) (by positivity)
  rw [hder.deriv]
  ring

/-- The total resistivity exceeds that of two unmixed parallel channels, ru·rd/(ru + rd), by rm·(ru − rd)²/((ru + rd)(ru + rd + 4·rm)). -/
theorem resistivity_increase_due_to_mixing (ru rd rm rho : ℝ) (hru : 0 < ru) (hrd : 0 < rd) (hrm : 0 < rm)
    (erho : rho = (ru * rd + rm * (ru + rd)) / (ru + rd + 4 * rm)) :
    rho - ru * rd / (ru + rd) = rm * (ru - rd) ^ 2 / ((ru + rd) * (ru + rd + 4 * rm)) := by
  subst erho
  field_simp
  ring

/-- The dissipated power per volume, divided by the square of the total current density, is a quadratic polynomial in the polarisation p of the split, with the coefficients given here. -/
theorem dissipation_quadratic_in_polarisation (p ru rd rm w : ℝ) (hru : 0 < ru) (hrd : 0 < rd) (hrm : 0 < rm)
    (ew : w = ru * ((1 + p) / 2) ^ 2 + rd * ((1 - p) / 2) ^ 2 + rm * p ^ 2) :
    w = (ru + rd - 2 * p * (rd - ru) + p ^ 2 * (ru + rd + 4 * rm)) / 4 := by
  subst ew
  ring

/-- When the current has the polarisation pol, the dissipated power per volume divided by the square of the total current density equals the total resistivity. -/
theorem dissipation_at_solution_eq_total_resistivity (ru rd rm pol rho : ℝ) (hru : 0 < ru) (hrd : 0 < rd) (hrm : 0 < rm)
    (epol : pol = (rd - ru) / (ru + rd + 4 * rm))
    (erho : rho = (ru * rd + rm * (ru + rd)) / (ru + rd + 4 * rm)) :
    ru * ((1 + pol) / 2) ^ 2 + rd * ((1 - pol) / 2) ^ 2 + rm * pol ^ 2 = rho := by
  subst erho epol
  field_simp
  ring

end TwoCurrentResistivityWithSpinMixing
